import Mathlib

/-!
# Growth rates of ripples on an ion-eroded surface

The height h(x, t) of an ion-eroded surface, measured from the mean eroding plane, is assumed to obey ∂h/∂t = −S ∂²h/∂x² − B ∂⁴h/∂x⁴, where t is time and x runs along the projected beam direction. The constant S > 0 sets the strength of the destabilizing term, and the constant B > 0 that of the smoothing term. A ripple h = A exp(σt) cos(kx) of wavenumber k then has the amplitude growth rate σ(k) = Sk² − Bk⁴. The theorems are algebraic identities for this expression.

On a periodic length L, the ripple modes are numbered n = 1, 2, …; in the second theorem n may be any positive real number. The symbol kn = 2πn/L is the wavenumber of mode n, and km = 2π(n + 1)/L is that of the next mode, n + 1.
-/

open Real

namespace GrowthRatesOfRipplesOnAn

/-- The growth rate Sk² − Bk⁴ of a ripple of wavenumber k equals S²/(4B) minus B times the square of k² − S/(2B). -/
theorem growth_rate_completed_square (k S B : ℝ) (hk : 0 < k) (hS : 0 < S) (hB : 0 < B) :
    S * k ^ 2 - B * k ^ 4 = S ^ 2 / (4 * B) - B * (k ^ 2 - S / (2 * B)) ^ 2 := by
  field_simp
  ring

/-- On a periodic length L, the growth rate of mode n minus that of mode n + 1 factors as (km² − kn²)·[B(kn² + km²) − S]. -/
theorem adjacent_mode_growth_rate_difference (S B n L km kn : ℝ) (hS : 0 < S) (hB : 0 < B) (hn : 0 < n) (hL : 0 < L)
    (ekm : km = 2 * π * (n + 1) / L) (ekn : kn = 2 * π * n / L) :
    S * kn ^ 2 - B * kn ^ 4 - (S * km ^ 2 - B * km ^ 4) = (km ^ 2 - kn ^ 2) * (B * (kn ^ 2 + km ^ 2) - S) := by
  subst ekn ekm
  ring

end GrowthRatesOfRipplesOnAn
